import Mathlib

/-!
# Excess loss from learning an etch gain with one initial dither

Etch depth is linear in etch time with slope B (the gain) and has independent, zero-mean Gaussian noise of standard deviation s. The gain is estimated once, by least squares, from dither runs whose time offsets sum to zero; their sum of squares is the dither energy En. The frozen estimate then controls n later runs, whose correct time changes have rms value w.

If the estimate has relative error y = (estimate − B)/B and is used unclipped, a run's squared depth error due to the wrong gain is y²/(1+y)² times the squared required depth change. The small-error assumption replaces this factor by y², giving the expected total excess squared loss B²·En + n·w²·s²/En. Eopt denotes the dither energy w·s·√n/B. Where underestimation and overestimation are compared, y is the size of the relative error. B, w, s, n and y are taken positive.
-/

open Real

namespace ExcessLossFromLearningAnEtch

/-- For a positive relative gain error y, the squared-error factor y²/(1+y)² equals y² − 2y³ + 3y⁴ − 4y⁵ plus the exact remainder y⁶(5+4y)/(1+y)². -/
theorem squared_error_factor_expansion_with_remainder (y : ℝ) (hy : 0 < y) :
    y ^ 2 / (1 + y) ^ 2 = y ^ 2 - 2 * y ^ 3 + 3 * y ^ 4 - 4 * y ^ 5 + y ^ 6 * (5 + 4 * y) / (1 + y) ^ 2 := by
  field_simp
  ring

/-- For y > 0 and y ≠ 1, the ratios 1/(1−y)² and 1/(1+y)² of the unclipped cost to the small-error cost, for underestimating and overestimating the gain by the fraction y, have a sum that differs from 2 by 2y²(3−y²)/(1−y²)². -/
theorem under_and_overestimate_cost_ratio_sum (y : ℝ) (hy : 0 < y) (hne : (1 - y) ^ 2 ≠ 0) (hne1 : (1 - y ^ 2) ^ 2 ≠ 0) :
    1 / (1 - y) ^ 2 + 1 / (1 + y) ^ 2 - 2 = 2 * y ^ 2 * (3 - y ^ 2) / (1 - y ^ 2) ^ 2 := by
  grind

end ExcessLossFromLearningAnEtch
